import Mathlib

/-!
# Free energy of a semiconductor relative to equilibrium: entropy derivative and field step

A semiconductor with mobile electrons and holes, described by Boltzmann statistics, has a free energy relative to its equilibrium state. This free energy is the sum of a field part and one entropy part for each of the two carrier types.

For either carrier type, u is the carrier density divided by its equilibrium density. The entropy part per volume is the Boltzmann constant times the temperature times the equilibrium density of that type times u ln u − u + 1.

The field part per volume is half the permittivity times the squared gradient of δ, where δ is the electrostatic potential minus its equilibrium value. In one dimension with position x, a and b are the derivatives dδ/dx at the same point at the beginning and at the end of a time step, both taken as positive.
-/

open Real

namespace FreeEnergyOfASemiconductorRelative

/-- For a positive density ratio u, the derivative of the dimensionless relative entropy u ln u − u + 1 with respect to u is ln u. -/
theorem deriv_relative_entropy_eq_log_density_ratio (u : ℝ) (hu : 0 < u) :
    deriv (fun u ↦ u * log u - u + 1) u = log u := by
  have hder : HasDerivAt (fun u ↦ u * log u - u + 1) _ u :=
    (((hasDerivAt_id' _).fun_mul ((hasDerivAt_id' _).log (by positivity))).fun_sub (hasDerivAt_id' _)).add_const 1
  rw [hder.deriv]
  field_simp
  ring

/-- Over a time step, the change in half the square of dδ/dx equals the new dδ/dx times its increment, minus half the square of that increment. -/
theorem half_sq_potential_gradient_change_over_time_step (a b : ℝ) (ha : 0 < a) (hb : 0 < b) :
    b ^ 2 / 2 - a ^ 2 / 2 = b * (b - a) - (b - a) ^ 2 / 2 := by
  ring

end FreeEnergyOfASemiconductorRelative
